import Mathlib

/-!
# Oxygen vacancies in the space-charge layer at a grain boundary

A positively charged planar grain boundary in an acceptor-doped oxide repels oxygen vacancies. The vacancies are dilute and have charge +2q, where q is the elementary charge; the acceptors are uniform, immobile and have charge −q. The thermal energy kT is tau. The potential φ is zero in the bulk and p0 at the boundary. At equilibrium the vacancy density relative to the bulk is exp(−2qφ/tau).

In the first theorem, x is the distance from the boundary and L is the depleted layer's width. Within this layer the depletion model gives the potential phis = p0(1 − x/L)², and cs is the relative vacancy density at x.

In the second theorem, x is the potential φ itself. With the vacancies' charge included, Poisson's equation makes the potential's second spatial derivative proportional to 1 − exp(−2qφ/tau).
-/

open Real

namespace OxygenVacanciesInTheSpaceCharge

/-- For the parabolic potential p0(1 − x/L)², the derivative of the relative vacancy density with respect to position x equals −2q/tau times the relative density cs times the potential gradient. -/
theorem vacancy_density_gradient_in_parabolic_potential (x L q p0 tau phis cs : ℝ) (hx : 0 < x) (hL : 0 < L) (hq : 0 < q) (hp0 : 0 < p0)
    (htau : 0 < tau) (ephis : phis = p0 * (1 - x / L) ^ 2)
    (ecs : cs = exp ((-2) * q * phis / tau)) :
    deriv (fun x ↦ exp ((-2) * q * (p0 * (1 - x / L) ^ 2) / tau)) x = (-2) * q / tau * cs * deriv (fun x ↦ p0 * (1 - x / L) ^ 2) x := by
  subst ecs ephis
  have hder1 : HasDerivAt (fun x ↦ exp ((-2) * q * (p0 * (1 - x / L) ^ 2) / tau)) _ x :=
    (((((((hasDerivAt_id' _).div_const L).const_sub 1).fun_pow 2).const_mul p0).const_mul ((-2) * q)).div_const tau).exp
  have hder2 : HasDerivAt (fun x ↦ p0 * (1 - x / L) ^ 2) _ x :=
    ((((hasDerivAt_id' _).div_const L).const_sub 1).fun_pow 2).const_mul p0
  rw [hder1.deriv, hder2.deriv]
  ring

/-- For positive potential x, the derivative of x − (tau/(2q))(1 − exp(−2qx/tau)) with respect to x is 1 − exp(−2qx/tau), the factor in Poisson's equation that accounts for both acceptor and vacancy charge. -/
theorem antiderivative_of_poisson_source_with_vacancy_charge (x q tau : ℝ) (hx : 0 < x) (hq : 0 < q) (htau : 0 < tau) :
    deriv (fun x ↦ x - tau / (2 * q) * (1 - exp ((-2) * q * x / tau))) x = 1 - exp ((-2) * q * x / tau) := by
  have hder : HasDerivAt (fun x ↦ x - tau / (2 * q) * (1 - exp ((-2) * q * x / tau))) _ x :=
    (hasDerivAt_id' _).fun_sub (((((hasDerivAt_id' _).const_mul ((-2) * q)).div_const tau).exp.const_sub 1).const_mul (tau / (2 * q)))
  rw [hder.deriv]
  field_simp

end OxygenVacanciesInTheSpaceCharge
